import Mathlib

/-!
# Apparent and intrinsic order of resist dissolution in a developer

A resist dissolves in a basic developer at the rate R = k cₛⁿ, with constant k and intrinsic order n > 1, where cₛ is the base concentration at the resist surface. Dissolution consumes a fixed amount of base per volume of resist. The base is supplied from the bulk, at concentration c₀, by steady one-dimensional diffusion through a stagnant layer of thickness d.

The fractional concentration drop across the layer is q = (c₀ − cₛ)/c₀. The balance of base then gives two logarithmic slopes of the rate:

apparent order: d ln R/d ln c₀ = n/(1 + (n − 1)q), at constant d

thickness response: −d ln R/d ln d = nq/(1 + (n − 1)q), at constant c₀

The symbol g is the permitted relative error when the apparent order is taken for n, that is, the permitted value of (n − apparent order)/n.
-/

open Real

namespace ApparentAndIntrinsicOrderOfResist

/-- Multiplying the apparent order by 1 − q and dividing by one minus the product of q and the apparent order gives the intrinsic order n. -/
theorem intrinsic_order_from_apparent_order_and_drop (n q : ℝ) (hn : 0 < n) (hq : 0 < q) (hne : 1 - q * n / (1 + (n - 1) * q) ≠ 0)
    (hne1 : 1 + (n - 1) * q ≠ 0) :
    n / (1 + (n - 1) * q) * (1 - q) / (1 - q * n / (1 + (n - 1) * q)) = n := by
  grind

/-- One minus the thickness response equals (1 − q)/(1 + (n − 1)q). -/
theorem one_sub_thickness_response (n q : ℝ) (hn : 0 < n) (hq : 0 < q) (hne : 1 + (n - 1) * q ≠ 0) :
    1 - n * q / (1 + (n - 1) * q) = (1 - q) / (1 + (n - 1) * q) := by
  grind

/-- At a fractional concentration drop of g/((n − 1)(1 − g)), the relative error from taking the apparent order for the intrinsic order is exactly g. -/
theorem relative_order_error_at_threshold_drop (n g : ℝ) (hn : 0 < n) (hg : 0 < g) (hne : 1 + (n - 1) * (g / ((n - 1) * (1 - g))) ≠ 0)
    (hne1 : (n - 1) * (1 - g) ≠ 0) :
    (n - 1) * (g / ((n - 1) * (1 - g))) / (1 + (n - 1) * (g / ((n - 1) * (1 - g)))) = g := by
  grind

end ApparentAndIntrinsicOrderOfResist
